import Mathlib

/-!
# Gas dissolved in a solid with saturable traps: occupancy, crossover and isotherm

A diatomic gas dissolves as atoms in a solid with N_L lattice sites and N_T < N_L traps per unit volume. Each site holds at most one atom, atoms do not interact, and all sites are in equilibrium at temperature T. Traps differ from lattice sites only by the binding energy E_b > 0.

Ks is exp(E_b/kT), with k Boltzmann's constant; rs is N_T/N_L; As is rs·Ks. z is the statistical weight of a filled lattice site relative to an empty one, proportional to √f, where f is the fugacity. x = Ks·z is the corresponding weight for a trap. The lattice occupancy is th = z/(1+z), the trap occupancy x/(1+x). Multiplied by N_L and N_T respectively, they give the contents c_L and c_T, whose sum is c. The crossover, where c_T = c_L > 0, exists for As > 1.
-/

open Real

namespace GasDissolvedInASolidWith

/-- With z = th/(1 − th), the trap occupancy Ks·z/(1 + Ks·z) equals Ks·th/(1 − th + Ks·th). -/
theorem trap_occupancy_from_lattice_occupancy (th Ks : ℝ) (hth : 0 < th) (hKs : 0 < Ks) (hne : 1 + Ks * (th / (1 - th)) ≠ 0)
    (hne1 : 1 - th ≠ 0) (hne2 : 1 - th + Ks * th ≠ 0) :
    Ks * (th / (1 - th)) / (1 + Ks * (th / (1 - th))) = Ks * th / (1 - th + Ks * th) := by
  field_simp

/-- At fixed Ks, the derivative of the trap occupancy with respect to the lattice occupancy th is Ks/(1 − th + Ks·th)². -/
theorem trap_occupancy_deriv_wrt_lattice_occupancy (th Ks : ℝ) (hth : 0 < th) (hKs : 0 < Ks) (hne : 1 - th + Ks * th ≠ 0)
    (hne1 : (1 - th + Ks * th) ^ 2 ≠ 0) :
    deriv (fun th ↦ Ks * th / (1 - th + Ks * th)) th = Ks / (1 - th + Ks * th) ^ 2 := by
  have hder : HasDerivAt (fun th ↦ Ks * th / (1 - th + Ks * th)) _ th :=
    ((hasDerivAt_id' _).const_mul Ks).fun_div (((hasDerivAt_id' _).const_sub 1).fun_add ((hasDerivAt_id' _).const_mul Ks)) hne
  rw [hder.deriv]
  ring

/-- At fixed lattice occupancy th, the derivative of the trap occupancy with respect to Ks is th·(1 − th)/(1 − th + Ks·th)². -/
theorem trap_occupancy_deriv_wrt_binding_factor (th Ks : ℝ) (hth : 0 < th) (hKs : 0 < Ks) (hne : 1 - th + Ks * th ≠ 0)
    (hne1 : (1 - th + Ks * th) ^ 2 ≠ 0) :
    deriv (fun Ks ↦ Ks * th / (1 - th + Ks * th)) Ks = th * (1 - th) / (1 - th + Ks * th) ^ 2 := by
  have hder : HasDerivAt (fun Ks ↦ Ks * th / (1 - th + Ks * th)) _ Ks :=
    ((hasDerivAt_id' _).mul_const th).fun_div (((hasDerivAt_id' _).mul_const th).const_add (1 - th)) hne
  rw [hder.deriv]
  ring

/-- The total content per lattice site, c/N_L, equals the straight line z + rs minus the two terms rs/(1 + Ks·z) and z²/(1 + z). -/
theorem total_content_as_straight_line_minus_corrections (z rs Ks : ℝ) (hz : 0 < z) (hrs : 0 < rs) (hKs : 0 < Ks) :
    z / (1 + z) + rs * Ks * z / (1 + Ks * z) = z + rs - rs / (1 + Ks * z) - z ^ 2 / (1 + z) := by
  field_simp
  ring

/-- The ratio of trapped to lattice content, c_T/c_L = rs·Ks/(1 − th + Ks·th), equals 1 at th = (rs·Ks − 1)/(Ks − 1). -/
theorem trap_to_lattice_ratio_eq_one_at_crossover (rs Ks : ℝ) (hrs : 0 < rs) (hKs : 0 < Ks)
    (hne : 1 - (rs * Ks - 1) / (Ks - 1) + Ks * ((rs * Ks - 1) / (Ks - 1)) ≠ 0)
    (hne1 : Ks - 1 ≠ 0) :
    rs * Ks / (1 - (rs * Ks - 1) / (Ks - 1) + Ks * ((rs * Ks - 1) / (Ks - 1))) = 1 := by
  grind

/-- At the crossover occupancy th = (rs·Ks − 1)/(Ks − 1), the weight z = th/(1 − th) of a filled lattice site equals (rs − 1/Ks)/(1 − rs). -/
theorem lattice_site_weight_at_crossover (rs Ks : ℝ) (hrs : 0 < rs) (hKs : 0 < Ks) (hne : 1 - (rs * Ks - 1) / (Ks - 1) ≠ 0)
    (hne1 : Ks - 1 ≠ 0) (hne2 : 1 - rs ≠ 0) :
    (rs * Ks - 1) / (Ks - 1) / (1 - (rs * Ks - 1) / (Ks - 1)) = (rs - 1 / Ks) / (1 - rs) := by
  grind

/-- The approximation rs − 1/Ks to the crossover occupancy (rs·Ks − 1)/(Ks − 1) has the relative error 1/Ks, taken as one minus the ratio of the approximate to the exact value. -/
theorem relative_error_of_approximate_crossover_occupancy (rs Ks : ℝ) (hrs : 0 < rs) (hKs : 0 < Ks) (hne : rs * Ks - 1 ≠ 0) :
    1 - (rs - 1 / Ks) * (Ks - 1) / (rs * Ks - 1) = 1 / Ks := by
  field_simp
  ring

/-- At the crossover occupancy th = (rs·Ks − 1)/(Ks − 1) of the lattice, the trap occupancy equals (rs·Ks − 1)/(rs·Ks − rs). -/
theorem trap_occupancy_at_crossover (rs Ks : ℝ) (hrs : 0 < rs) (hKs : 0 < Ks)
    (hne : 1 - (rs * Ks - 1) / (Ks - 1) + Ks * ((rs * Ks - 1) / (Ks - 1)) ≠ 0)
    (hne1 : Ks - 1 ≠ 0) (hne2 : rs * Ks - rs ≠ 0) :
    Ks * ((rs * Ks - 1) / (Ks - 1)) / (1 - (rs * Ks - 1) / (Ks - 1) + Ks * ((rs * Ks - 1) / (Ks - 1))) = (rs * Ks - 1) / (rs * Ks - rs) := by
  grind

/-- The expression x/As + x/(1 + x), which is c/N_T in the dilute-lattice approximation th ≈ z, has the logarithmic slope 1 − As·x/((1 + x)(1 + As + x)) with respect to x at fixed As. This slope is twice the local exponent ∂ln c/∂ln f of that isotherm. -/
theorem logarithmic_slope_of_dilute_lattice_isotherm (x As : ℝ) (hx : 0 < x) (hAs : 0 < As) :
    x * deriv (fun x ↦ log (x / As + x / (1 + x))) x = 1 - As * x / ((1 + x) * (1 + As + x)) := by
  have hder : HasDerivAt (fun x ↦ log (x / As + x / (1 + x))) _ x :=
    (((hasDerivAt_id' _).div_const As).fun_add ((hasDerivAt_id' _).fun_div ((hasDerivAt_id' _).const_add 1) (by positivity))).log (by positivity)
  rw [hder.deriv]
  field_simp
  ring

end GasDissolvedInASolidWith
